import Mathlib

/-!
# Threshold step from a single trapped charge in a FinFET

The gated sidewalls and top of an n-channel FinFET are treated as one planar strip without corner fields. The fin has height Hs and thickness Tw; the strip has width Ws = 2·Hs + Tw and gate length Ls. The oxide has thickness t and absolute permittivity ep = εᵣε₀, so ep/t is its capacitance per area. A trapped charge of magnitude Q > 0 is modelled as a uniform sheet in the oxide at distance x from the channel. At threshold, the oxide field at the channel is taken to be the same with and without this charge. Gauss's law then gives the threshold step (charged minus neutral threshold voltage) as −Q(t − x)/(ep·Ws·Ls) for a hole (charge +Q) and the opposite for an electron (charge −Q). Hp and tp are a changed fin height and a changed oxide thickness, other parameters staying fixed.
-/

open Real

namespace ThresholdStepFromASingleTrapped

/-- The threshold step −Q(t − x)/(ep·Ws·Ls) of a trapped hole equals −Q divided by the total oxide capacitance (ep/t)·Ws·Ls, times the depth factor 1 − x/t. -/
theorem hole_step_in_terms_of_oxide_capacitance (x t ep Q Ws Ls : ℝ) (hx : 0 < x) (ht : 0 < t) (hep : 0 < ep) (hQ : 0 < Q) (hWs : 0 < Ws)
    (hLs : 0 < Ls) :
    (-Q) * (t - x) / (ep * Ws * Ls) = (-Q) * (1 - x / t) / (ep / t * Ws * Ls) := by
  field_simp

/-- When the fin height changes from Hs to Hp, the ratio of new to old step, (2·Hs + Tw)/(2·Hp + Tw), minus the ratio Hs/Hp of an inverse-height law equals Tw(Hp − Hs)/(Hp(2·Hp + Tw)). -/
theorem fin_height_step_ratio_minus_inverse_height_ratio (Hs Hp Tw : ℝ) (hHs : 0 < Hs) (hHp : 0 < Hp) (hTw : 0 < Tw) :
    (2 * Hs + Tw) / (2 * Hp + Tw) - Hs / Hp = Tw * (Hp - Hs) / (Hp * (2 * Hp + Tw)) := by
  field_simp
  ring

/-- When the oxide thickness changes from t to tp at fixed trap depth x ≠ t, the ratio of new to old step, (tp − x)/(t − x), minus the thickness ratio tp/t equals x(tp − t)/(t(t − x)). -/
theorem oxide_thickness_step_ratio_minus_thickness_ratio (x t tp : ℝ) (hx : 0 < x) (ht : 0 < t) (htp : 0 < tp) (hne : t - x ≠ 0)
    (hne1 : t * (t - x) ≠ 0) :
    (tp - x) / (t - x) - tp / t = x * (tp - t) / (t * (t - x)) := by
  field_simp
  ring

/-- For a trapped electron, the derivative of the threshold step with respect to the oxide thickness t, at fixed trap depth x, is Q/(ep·Ws·Ls). -/
theorem electron_step_derivative_in_oxide_thickness (x t ep Q Ws Ls : ℝ) (hx : 0 < x) (ht : 0 < t) (hep : 0 < ep) (hQ : 0 < Q) (hWs : 0 < Ws)
    (hLs : 0 < Ls) :
    deriv (fun t ↦ Q * (1 - x / t) / (ep / t * Ws * Ls)) t = Q / (ep * Ws * Ls) := by
  have hder : HasDerivAt (fun t ↦ Q * (1 - x / t) / (ep / t * Ws * Ls)) _ t :=
    ((((hasDerivAt_const _ x).fun_div (hasDerivAt_id' _) (by positivity)).const_sub 1).const_mul Q).fun_div ((((hasDerivAt_const _ ep).fun_div (hasDerivAt_id' _) (by positivity)).mul_const Ws).mul_const Ls) (by positivity)
  rw [hder.deriv]
  field_simp
  ring

/-- For a trapped electron, the derivative of the threshold step with respect to the trap's distance x from the channel, at fixed oxide thickness t, is −Q/(ep·Ws·Ls). -/
theorem electron_step_derivative_in_trap_depth (x t ep Q Ws Ls : ℝ) (hx : 0 < x) (ht : 0 < t) (hep : 0 < ep) (hQ : 0 < Q) (hWs : 0 < Ws)
    (hLs : 0 < Ls) :
    deriv (fun x ↦ Q * (1 - x / t) / (ep / t * Ws * Ls)) x = (-Q) / (ep * Ws * Ls) := by
  have hder : HasDerivAt (fun x ↦ Q * (1 - x / t) / (ep / t * Ws * Ls)) _ x :=
    ((((hasDerivAt_id' _).div_const t).const_sub 1).const_mul Q).div_const (ep / t * Ws * Ls)
  rw [hder.deriv]
  field_simp

end ThresholdStepFromASingleTrapped
